import Mathlib

/-!
# Recrystallisation of an amorphous layer between two crystals

An amorphous layer of initial thickness b lies between two crystals and is held at constant temperature. It crystallises only by the advance of two plane fronts, one from each crystal, without incubation time or change of density.

For equal fronts, the speed at absolute temperature T is w·exp(−En/T), where w is the speed prefactor and En is the activation energy divided by Boltzmann's constant. The duration of the hold is s. If 2·w·s > b, the lowest temperature at which the hold consumes the whole layer is En / log(2·w·s/b), the threshold temperature.

For unequal fronts, w1 and w2 are the actual speeds of the fronts from the first and the second crystal at the hold temperature. Positions are measured from the initial surface of the first crystal towards the second.
-/

open Real

namespace RecrystallisationOfAnAmorphousLayerBetween

/-- The derivative of the threshold temperature with respect to the hold time, multiplied by the hold time, equals minus the square of the threshold temperature divided by En. -/
theorem threshold_temperature_deriv_log_hold_time (En w s b : ℝ) (hEn : 0 < En) (hw : 0 < w) (hs : 0 < s) (hb : 0 < b)
    (hne : log (2 * w * s / b) ≠ 0) :
    deriv (fun s ↦ En / log (2 * w * s / b)) s * s = (-(En / log (2 * w * s / b)) ^ 2) / En := by
  have hder : HasDerivAt (fun s ↦ En / log (2 * w * s / b)) _ s :=
    (hasDerivAt_const _ En).fun_div ((((hasDerivAt_id' _).const_mul (2 * w)).div_const b).log (by positivity)) hne
  rw [hder.deriv]
  field_simp
  ring

/-- At the time b / (w1 + w2), the front from the first crystal and the front from the second crystal are at the same position. -/
theorem front_positions_eq_at_meeting_time (b w1 w2 : ℝ) (hb : 0 < b) (hw1 : 0 < w1) (hw2 : 0 < w2) :
    w1 * b / (w1 + w2) = b - w2 * b / (w1 + w2) := by
  field_simp
  ring

end RecrystallisationOfAnAmorphousLayerBetween
